import Mathlib

/-!
# Coordinate scaling of an atomic wavefunction: energy and Coulomb repulsion

Consider a nonrelativistic atom with a clamped point nucleus at the origin and no external fields, in atomic units. Tk > 0 and Vp are the expectation values of the kinetic and total Coulomb potential energy in a normalised N-electron state Ψ. For a scale factor lam > 0, the scaled state lam^(3N/2) Ψ(lam·r₁, …, lam·r_N) has energy lam²·Tk + lam·Vp, which is taken as given. The virial relation reads 2·Tk + Vp = 0.

A product of two 1s Slater functions on the nucleus is proportional to an exponential density whose exponent is the sum of their exponents. The numbers a, b > 0 are the exponents of two such normalised densities, a³exp(−ar)/(8π) and b³exp(−br)/(8π). Jab is their Coulomb repulsion, with the formula Jab = ab(a² + 3ab + b²)/(2(a + b)³) taken as a premise.
-/

open Real

namespace CoordinateScalingOfAnAtomicWavefunction

/-- The derivative of the scaled energy lam²·Tk + lam·Vp with respect to lam vanishes at lam = −Vp/(2·Tk). -/
theorem scaled_energy_stationary_at_best_scale (Tk Vp : ℝ) (hTk : 0 < Tk) :
    deriv (fun lam ↦ lam ^ 2 * Tk + lam * Vp) ((-Vp) / (2 * Tk)) = 0 := by
  have hder : HasDerivAt (fun lam ↦ lam ^ 2 * Tk + lam * Vp) _ ((-Vp) / (2 * Tk)) :=
    (((hasDerivAt_id' _).fun_pow 2).mul_const Tk).fun_add ((hasDerivAt_id' _).mul_const Vp)
  rw [hder.deriv]
  grind

/-- At lam = −Vp/(2·Tk), the scaled energy equals −Vp²/(4·Tk). -/
theorem scaled_energy_value_at_best_scale (Tk Vp : ℝ) (hTk : 0 < Tk) :
    ((-Vp) / (2 * Tk)) ^ 2 * Tk + (-Vp) / (2 * Tk) * Vp = (-Vp ^ 2) / (4 * Tk) := by
  field_simp
  ring

/-- The unscaled energy Tk + Vp minus (2·Tk + Vp)²/(4·Tk) equals −Vp²/(4·Tk), the energy at the stationary scale factor. -/
theorem best_scaled_energy_eq_energy_sub_virial_term (Tk Vp : ℝ) (hTk : 0 < Tk) :
    Tk + Vp - (2 * Tk + Vp) ^ 2 / (4 * Tk) = (-Vp ^ 2) / (4 * Tk) := by
  field_simp
  ring

/-- Multiplying both density exponents a and b by lam > 0 multiplies the repulsion Jab by lam. -/
theorem coulomb_repulsion_scales_linearly_with_exponents (lam a b Jab : ℝ) (hlam : 0 < lam) (ha : 0 < a) (hb : 0 < b)
    (eJab : Jab = a * b * (a ^ 2 + 3 * a * b + b ^ 2) / (2 * (a + b) ^ 3)) :
    lam ^ 2 * a * b * (lam ^ 2 * a ^ 2 + 3 * lam ^ 2 * a * b + lam ^ 2 * b ^ 2) / (2 * (lam * a + lam * b) ^ 3) = lam * Jab := by
  subst eJab
  field_simp

end CoordinateScalingOfAnAtomicWavefunction
